import Mathlib

/-!
# Slope parameter of a metal–semiconductor contact with interface bonds

A metal lies on a passivated silicon surface, joined to it by N identical bonds per unit area. Charge passed between bonds and metal forms two parallel sheets a distance d apart, with permittivity ε between them. Vacuum levels align when the bonds are neutral, and space charge in the silicon is neglected.

A bond that passes n electrons to the metal has the transfer energy ½un², which defines its hardness u and excludes the mean planar field. The field enters through k = e²Nd/ε, where e is the elementary charge. The work function of the metal is w, and af is the electron affinity of the surface with neutral bonds. The electron barrier is the depth of the Fermi level below the conduction band edge at the interface, and pz is its value at which the bonds are neutral.
-/

open Real

namespace SlopeParameterOfAMetalSemiconductor

/-- The electron barrier w − af − k(w − af − pz)/(u + k) has the derivative 1/(1 + k/u) with respect to the work function w, with the other quantities held fixed. -/
theorem deriv_electron_barrier_wrt_work_function (u k w af pz : ℝ) (hu : 0 < u) (hk : 0 < k) (hw : 0 < w) (haf : 0 < af) (hpz : 0 < pz) :
    deriv (fun w ↦ w - af - k * (w - af - pz) / (u + k)) w = 1 / (1 + k / u) := by
  have hder : HasDerivAt (fun w ↦ w - af - k * (w - af - pz) / (u + k)) _ w :=
    ((hasDerivAt_id' _).sub_const af).fun_sub (((((hasDerivAt_id' _).sub_const af).sub_const pz).const_mul k).div_const (u + k))
  rw [hder.deriv]
  field_simp
  ring

/-- If the hardness including the planar field, u + k, is put in place of u in the slope formula 1/(1 + k/u), the result exceeds the correct slope by k²/((u + k)(u + 2k)). -/
theorem slope_error_of_counting_planar_field_twice (u k : ℝ) (hu : 0 < u) (hk : 0 < k) :
    1 / (1 + k / (u + k)) - 1 / (1 + k / u) = k ^ 2 / ((u + k) * (u + k + k)) := by
  field_simp
  ring

end SlopeParameterOfAMetalSemiconductor
